import Mathlib

/-!
# Magnetoresistance constants of a cubic crystal with spheroidal valleys

For current along the unit vector u, a cubic crystal (class m3̄m) in a magnetic field B has the magnetoresistance

Δρ/ρ₀ = bS·B² + cS·(u·B)² + dS·Σuᵢ²Bᵢ² + O(B⁴),

with components along the cube axes. This defines the Seitz constants bS, cS, dS.

Carriers of charge q are shared equally among spheroidal valleys with unit axes a, transverse mass mₜ and longitudinal mass Ks·mₜ. Their relaxation times τ are scalar, field-independent and identically distributed in every valley.

ss is the valley mean of a₁²a₂², ms is the magnitude of the Hall mobility, and gs = 3q²⟨τ³⟩/[mₜ²⟨τ⟩Ks²(2 + 1/Ks)], where ⟨τⁿ⟩ averages over carriers. Ks, gs, ms and ss are assumed positive.

The model's expressions are taken as premises:

bS = gs·[(Ks² + Ks + 1)/3 − ss·(Ks − 1)²] − ms²,
cS = ms² − gs·[Ks + 2·ss·(Ks − 1)²],
dS = −gs·(Ks − 1)²·(1/3 − 5·ss).
-/

open Real

namespace MagnetoresistanceConstantsOfACubicCrystal

/-- In the valley model the Hall mobility cancels from the sum bS + cS, which equals gs·(Ks − 1)²·(1/3 − 3·ss). -/
theorem seitz_b_add_c_eq (Ks gs ms ss bS cS : ℝ) (hKs : 0 < Ks) (hgs : 0 < gs) (hms : 0 < ms) (hss : 0 < ss)
    (ebS : bS = gs * ((Ks ^ 2 + Ks + 1) / 3 - ss * (Ks - 1) ^ 2) - ms ^ 2)
    (ecS : cS = ms ^ 2 - gs * (Ks + 2 * ss * (Ks - 1) ^ 2)) :
    bS + cS = gs * (Ks - 1) ^ 2 * (1 / 3 - 3 * ss) := by
  subst ecS ebS
  ring

/-- In the valley model the sum bS + cS + dS, the longitudinal magnetoresistance coefficient along a cube axis, equals 2·ss·gs·(Ks − 1)². -/
theorem seitz_b_add_c_add_d_eq (Ks gs ms ss bS cS dS : ℝ) (hKs : 0 < Ks) (hgs : 0 < gs) (hms : 0 < ms) (hss : 0 < ss)
    (ebS : bS = gs * ((Ks ^ 2 + Ks + 1) / 3 - ss * (Ks - 1) ^ 2) - ms ^ 2)
    (ecS : cS = ms ^ 2 - gs * (Ks + 2 * ss * (Ks - 1) ^ 2))
    (edS : dS = (-gs) * (Ks - 1) ^ 2 * (1 / 3 - 5 * ss)) :
    bS + cS + dS = 2 * ss * gs * (Ks - 1) ^ 2 := by
  subst edS ecS ebS
  ring

/-- For ⟨111⟩ valleys, where ss = 1/9, the expression for bS is the negative of the expression for cS. -/
theorem seitz_b_eq_neg_c_for_111_valleys (Ks gs ms : ℝ) (hKs : 0 < Ks) (hgs : 0 < gs) (hms : 0 < ms) :
    gs * ((Ks ^ 2 + Ks + 1) / 3 - 1 / 9 * (Ks - 1) ^ 2) - ms ^ 2 = -(ms ^ 2 - gs * (Ks + 2 * (1 / 9) * (Ks - 1) ^ 2)) := by
  ring

/-- For ⟨111⟩ valleys, where ss = 1/9, the expression for dS equals 2·gs·(Ks − 1)²/9. -/
theorem seitz_d_value_for_111_valleys (Ks gs : ℝ) (hKs : 0 < Ks) (hgs : 0 < gs) :
    (-gs) * (Ks - 1) ^ 2 * (1 / 3 - 5 * (1 / 9)) = 2 * gs * (Ks - 1) ^ 2 / 9 := by
  ring

/-- For ⟨110⟩ valleys, where ss = 1/12, the expressions for bS and cS add up to the expression for dS. -/
theorem seitz_b_add_c_eq_d_for_110_valleys (Ks gs ms : ℝ) (hKs : 0 < Ks) (hgs : 0 < gs) (hms : 0 < ms) :
    gs * ((Ks ^ 2 + Ks + 1) / 3 - 1 / 12 * (Ks - 1) ^ 2) - ms ^ 2 + (ms ^ 2 - gs * (Ks + 2 * (1 / 12) * (Ks - 1) ^ 2)) = (-gs) * (Ks - 1) ^ 2 * (1 / 3 - 5 * (1 / 12)) := by
  ring

/-- For ⟨110⟩ valleys, where ss = 1/12, the expression for dS equals gs·(Ks − 1)²/12. -/
theorem seitz_d_value_for_110_valleys (Ks gs : ℝ) (hKs : 0 < Ks) (hgs : 0 < gs) :
    (-gs) * (Ks - 1) ^ 2 * (1 / 3 - 5 * (1 / 12)) = gs * (Ks - 1) ^ 2 / 12 := by
  ring

end MagnetoresistanceConstantsOfACubicCrystal
